import Mathlib

/-!
# Slope of the Arrhenius plot for a viscosity law with a fragile and a strong term

A liquid obeys the Adam–Gibbs relation, with configurational entropy proportional to the number of floppy modes. These arise by releasing two kinds of constraint, each with a Boltzmann factor. With x = 1/T the inverse temperature, the viscosity η satisfies y = log₁₀(η/(1 Pa·s)) = A + x/g, where A is constant and g = w1·exp(−c1·x) + w2·exp(−c2·x). The first term is the fragile one, the second the strong one. The weights w1, w2 are inverse temperatures; c1, c2 are the release energies divided by Boltzmann's constant k_B. The fragile term's share of g is p, and the apparent activation energy is E = k_B·ln(10)·dy/dx.

For c2 = 0, put u = c1/T, L = ln(w1/w2) and E_s = k_B·ln(10)/w2, the strong term's activation energy. Then p = 1/(1+exp(u−L)) and u/(1+exp(L−u)) = c1·w2·(y−A), whose derivative in u is E/E_s.
-/

open Real

namespace SlopeOfTheArrheniusPlotFor

/-- For positive x, w1, w2, c1 and c2, the slope of the Arrhenius plot, the derivative of y − A = x/g with respect to x, equals (1 + x·C̄)/g. Here C̄ = p·c1 + (1 − p)·c2 is the mean of c1 and c2 weighted with the shares of the two terms in g. -/
theorem arrhenius_plot_slope (x w1 w2 c1 c2 : ℝ) (hx : 0 < x) (hw1 : 0 < w1) (hw2 : 0 < w2) (hc1 : 0 < c1)
    (hc2 : 0 < c2) :
    deriv (fun x ↦ x / (w1 * exp ((-c1) * x) + w2 * exp ((-c2) * x))) x = (1 + x * (c1 * w1 * exp ((-c1) * x) + c2 * w2 * exp ((-c2) * x)) / (w1 * exp ((-c1) * x) + w2 * exp ((-c2) * x))) / (w1 * exp ((-c1) * x) + w2 * exp ((-c2) * x)) := by
  have hder : HasDerivAt (fun x ↦ x / (w1 * exp ((-c1) * x) + w2 * exp ((-c2) * x))) _ x :=
    (hasDerivAt_id' _).fun_div ((((hasDerivAt_id' _).const_mul (-c1)).exp.const_mul w1).fun_add (((hasDerivAt_id' _).const_mul (-c2)).exp.const_mul w2)) (by positivity)
  rw [hder.deriv]
  field_simp
  ring

/-- For c2 = 0, the logarithmic viscosity y falls short of the Arrhenius line A + x/w2 of the strong term alone by x/w2 times the fragile share p = w1·exp(−c1·x)/(w1·exp(−c1·x) + w2). -/
theorem shortfall_from_strong_arrhenius_line (x w1 w2 c1 : ℝ) (hx : 0 < x) (hw1 : 0 < w1) (hw2 : 0 < w2) (hc1 : 0 < c1) :
    x / w2 - x / (w1 * exp ((-c1) * x) + w2) = x / w2 * w1 * exp ((-c1) * x) / (w1 * exp ((-c1) * x) + w2) := by
  field_simp
  ring

/-- The derivative of u/(1 + exp(L − u)) with respect to u, which for c2 = 0 is the reduced activation energy E/E_s, equals (1 − p)(1 + u·p), with the fragile share p = 1/(1 + exp(u − L)). -/
theorem reduced_activation_energy_in_terms_of_fragile_share (u L : ℝ) (hu : 0 < u) (hL : 0 < L) :
    deriv (fun u ↦ u / (1 + exp (L - u))) u = (1 - 1 / (1 + exp (u - L))) * (1 + u / (1 + exp (u - L))) := by
  have hder : HasDerivAt (fun u ↦ u / (1 + exp (L - u))) _ u :=
    (hasDerivAt_id' _).fun_div (((hasDerivAt_id' _).const_sub L).exp.const_add 1) (by positivity)
  rw [hder.deriv]
  simp only [Real.exp_add, Real.exp_sub, Real.exp_neg]
  field_simp
  ring

end SlopeOfTheArrheniusPlotFor
